import Mathlib

/-!
# Donor ionisation and impurity densities in a compensated n-type semiconductor

A homogeneous n-type semiconductor in thermal equilibrium contains donors and fewer acceptors. Each donor has a single level and is either neutral, with two spin states, or singly positive. Every acceptor is singly negative, holes are neglected in the charge balance, and the conduction electrons obey Boltzmann statistics.

The donor level lies a·k_BT below the conduction-band edge, and the Fermi energy lies b·k_BT above the donor level. w is the effective density of states of the conduction band, and f is the ionised fraction of the donors. k is the ratio of acceptor density to donor density. X is the conduction-electron density divided by the donor density. v is the mass-action constant of donor ionisation, (w/2)·exp(−a), divided by the donor density.
-/

open Real

namespace DonorIonisationAndImpurityDensitiesIn

/-- The conduction-electron density times the ratio of ionised to neutral donors equals (w/2)·exp(−a), which does not contain the Fermi energy. -/
theorem donor_ionisation_mass_action_law (a b w f : ℝ) (ha : 0 < a) (hb : 0 < b) (hw : 0 < w) (hne : 1 - f ≠ 0)
    (ef : f = 1 / (1 + 2 * exp b)) :
    w * exp (b - a) * f / (1 - f) = w / 2 * exp (-a) := by
  subst ef
  simp only [Real.exp_add, Real.exp_sub, Real.exp_neg]
  field_simp
  ring

/-- The density of charged impurities divided by the donor density, X + 2k, has the derivative 1 + (X + k)/(2X + k + v) with respect to k at fixed v. -/
theorem deriv_charged_impurity_density_wrt_compensation_ratio (k v X : ℝ) (hk : 0 < k) (hv : 0 < v) (hne : 2 * X + k + v ≠ 0)
    (eX : X = (√((k - v) ^ 2 + 4 * v) - k - v) / 2) :
    deriv (fun k ↦ (√((k - v) ^ 2 + 4 * v) - k - v) / 2 + 2 * k) k = 1 + (X + k) / (2 * X + k + v) := by
  subst eX
  have hder : HasDerivAt (fun k ↦ (√((k - v) ^ 2 + 4 * v) - k - v) / 2 + 2 * k) _ k :=
    ((((((((hasDerivAt_id' _).sub_const v).fun_pow 2).add_const (4 * v)).sqrt (by positivity)).fun_sub (hasDerivAt_id' _)).sub_const v).div_const 2).fun_add ((hasDerivAt_id' _).const_mul 2)
  rw [hder.deriv]
  grind

/-- The density of neutral impurities divided by the donor density, 1 − k − X, has the derivative −(X + k)/(2X + k + v) with respect to k at fixed v. -/
theorem deriv_neutral_impurity_density_wrt_compensation_ratio (k v X : ℝ) (hk : 0 < k) (hv : 0 < v) (hne : 2 * X + k + v ≠ 0)
    (eX : X = (√((k - v) ^ 2 + 4 * v) - k - v) / 2) :
    deriv (fun k ↦ 1 - k - (√((k - v) ^ 2 + 4 * v) - k - v) / 2) k = (-(X + k)) / (2 * X + k + v) := by
  subst eX
  have hder : HasDerivAt (fun k ↦ 1 - k - (√((k - v) ^ 2 + 4 * v) - k - v) / 2) _ k :=
    ((hasDerivAt_id' _).const_sub 1).fun_sub ((((((((hasDerivAt_id' _).sub_const v).fun_pow 2).add_const (4 * v)).sqrt (by positivity)).fun_sub (hasDerivAt_id' _)).sub_const v).div_const 2)
  rw [hder.deriv]
  grind

/-- The conduction-electron density divided by the donor density, X, has the derivative (1 − k − X)/(2X + k + v) with respect to the scaled mass-action constant v at fixed k. -/
theorem deriv_electron_density_wrt_mass_action_constant (k v X : ℝ) (hk : 0 < k) (hv : 0 < v) (hne : 2 * X + k + v ≠ 0)
    (eX : X = (√((k - v) ^ 2 + 4 * v) - k - v) / 2) :
    deriv (fun v ↦ (√((k - v) ^ 2 + 4 * v) - k - v) / 2) v = (1 - k - X) / (2 * X + k + v) := by
  subst eX
  have hder : HasDerivAt (fun v ↦ (√((k - v) ^ 2 + 4 * v) - k - v) / 2) _ v :=
    (((((((hasDerivAt_id' _).const_sub k).fun_pow 2).fun_add ((hasDerivAt_id' _).const_mul 4)).sqrt (by positivity)).sub_const k).fun_sub (hasDerivAt_id' _)).div_const 2
  rw [hder.deriv]
  grind

end DonorIonisationAndImpurityDensitiesIn
